import Mathlib

/-!
# Electric displacement at the two faces of a depleted transistor body

The fully depleted body of an n-channel transistor is a planar layer with uniform acceptor doping; mobile charge is neglected. The depth x runs from the front interface at x = 0 to the back interface at x = t, where t is the body thickness. The body has absolute permittivity ep and capacitance per area Csy = ep/t. The magnitude of the acceptor charge per volume is r, so the charge density is −r. The electrostatic potential is pT at the front interface and pb at the back interface. Its profile in the body is taken as pT + (pb − pT) x/t + r x (x − t)/(2 ep). The electric displacement in the +x direction is −ep times the derivative of this potential with respect to x.
-/

open Real

namespace ElectricDisplacementAtTheTwoFaces

/-- For the given potential profile, the displacement in the body at the front interface is Csy (pT − pb) plus half the magnitude of the acceptor charge per area, r t/2. -/
theorem displacement_at_front_interface (t ep r pT pb Csy : ℝ) (ht : 0 < t) (hep : 0 < ep) (hr : 0 < r) (eCsy : Csy = ep / t) :
    (-ep) * deriv (fun x ↦ pT + (pb - pT) * x / t + r * x * (x - t) / (2 * ep)) 0 = Csy * (pT - pb) + r * t / 2 := by
  subst eCsy
  have hder : HasDerivAt (fun x ↦ pT + (pb - pT) * x / t + r * x * (x - t) / (2 * ep)) _ 0 :=
    ((((hasDerivAt_id' _).const_mul (pb - pT)).div_const t).const_add pT).fun_add ((((hasDerivAt_id' _).const_mul r).fun_mul ((hasDerivAt_id' _).sub_const t)).div_const (2 * ep))
  rw [hder.deriv]
  field_simp
  ring

/-- For the same profile, the displacement in the body at the back interface is Csy (pT − pb) minus half the magnitude of the acceptor charge per area, r t/2. -/
theorem displacement_at_back_interface (t ep r pT pb Csy : ℝ) (ht : 0 < t) (hep : 0 < ep) (hr : 0 < r) (eCsy : Csy = ep / t) :
    (-ep) * deriv (fun x ↦ pT + (pb - pT) * x / t + r * x * (x - t) / (2 * ep)) t = Csy * (pT - pb) - r * t / 2 := by
  subst eCsy
  have hder : HasDerivAt (fun x ↦ pT + (pb - pT) * x / t + r * x * (x - t) / (2 * ep)) _ t :=
    ((((hasDerivAt_id' _).const_mul (pb - pT)).div_const t).const_add pT).fun_add ((((hasDerivAt_id' _).const_mul r).fun_mul ((hasDerivAt_id' _).sub_const t)).div_const (2 * ep))
  rw [hder.deriv]
  field_simp
  ring

end ElectricDisplacementAtTheTwoFaces
